import Mathlib

/-!
# Moiré period of basal-plane β-Si₃N₄ on Si(111)

An unstrained β-Si₃N₄ film lies with its basal plane on a rigid, flat Si(111) surface with 1×1 periodicity. Both in-plane lattices are hexagonal, and their axes are parallel. The registry is the position of a film cell's origin within the primitive surface cell. The moiré period is the shortest translation that restores the registry, when this is continued smoothly between the film lattice points. For a film with in-plane lattice constant b ≠ 2a it is a·b/|2a − b|, where a is the period of the Si(111) surface. The number n is the moiré period divided by b, and it need not be an integer. In terms of a and n, the film constant b is (2n − 1)a/n if it is smaller than 2a, and (2n + 1)a/n if it is larger.
-/

open Real

namespace MoirPeriodOfBasalPlaneSi

/-- For a film with lattice constant (2n − 1)a/n, the moiré period equals 2n − 1 times the surface period a. -/
theorem moire_period_of_film_below_doubled_surface_period (a n : ℝ) (ha : 0 < a) (hn : 0 < n) (hne : 2 * a - (2 * n - 1) * a / n ≠ 0) :
    a * ((2 * n - 1) * a / n) / (2 * a - (2 * n - 1) * a / n) = (2 * n - 1) * a := by
  field_simp
  ring

/-- For a film with lattice constant (2n + 1)a/n, the moiré period equals 2n + 1 times the surface period a. -/
theorem moire_period_of_film_above_doubled_surface_period (a n : ℝ) (ha : 0 < a) (hn : 0 < n) (hne : (2 * n + 1) * a / n - 2 * a ≠ 0) :
    a * ((2 * n + 1) * a / n) / ((2 * n + 1) * a / n - 2 * a) = (2 * n + 1) * a := by
  field_simp
  ring

end MoirPeriodOfBasalPlaneSi
